import Mathlib

/-!
# Adatom density and diffusion between surface steps

Adatoms on a crystal terrace diffuse and desorb without interacting or forming islands. The terrace lies between straight, parallel steps with spacing L, and x is the distance from its middle, perpendicular to the steps. The number of atoms adsorbed per area and time is f, the mean residence time before desorption is tau, and the equilibrium adatom density beside a step is ne. With the diffusion coefficient D, the diffusion length is s = √(D·tau).

The density profiles are steady and belong to stationary steps. Fast exchange of atoms with the steps holds the edge density at ne. Exchange at a finite rate, with coefficient κ, brings in the attachment length q = D/κ.

For steps that advance at speed v, p = v·s/D and A = √(1 + p²/4).
-/

open Real

namespace AdatomDensityAndDiffusionBetweenSurface

/-- For fast exchange, the density profile f·tau − (f·tau − ne)·cosh(x/s)/cosh(L/(2s)) takes the value ne at the terrace edge x = L/2. -/
theorem edge_density_eq_equilibrium_density (tau f ne s L : ℝ) (htau : 0 < tau) (hf : 0 < f) (hne : 0 < ne) (hs : 0 < s) (hL : 0 < L) :
    f * tau - (f * tau - ne) * cosh (L / 2 / s) / cosh (L / (2 * s)) = ne := by
  field_simp
  ring

/-- For fast exchange, the diffusion current from the terrace into the step at x = L/2 is (s/tau)·(f·tau − ne)·tanh(L/(2s)). It is computed as −D times the slope of the density profile, with D = s²/tau. -/
theorem diffusion_current_into_step (tau f ne s L : ℝ) (htau : 0 < tau) (hf : 0 < f) (hne : 0 < ne) (hs : 0 < s) (hL : 0 < L) :
    (-s ^ 2) / tau * deriv (fun x ↦ f * tau - (f * tau - ne) * cosh (x / s) / cosh (L / (2 * s))) (L / 2) = s / tau * (f * tau - ne) * tanh (L / (2 * s)) := by
  have hder : HasDerivAt (fun x ↦ f * tau - (f * tau - ne) * cosh (x / s) / cosh (L / (2 * s))) _ (L / 2) :=
    ((((hasDerivAt_id' _).div_const s).cosh.const_mul (f * tau - ne)).div_const (cosh (L / (2 * s)))).const_sub (f * tau)
  rw [hder.deriv]
  rw [Real.tanh_eq_sinh_div_cosh]
  field_simp

/-- The density profile for exchange at a finite rate satisfies the boundary condition at x = L/2: −q times its slope equals the edge density minus ne. -/
theorem finite_exchange_profile_satisfies_edge_condition (tau f ne s L q : ℝ) (htau : 0 < tau) (hf : 0 < f) (hne : 0 < ne) (hs : 0 < s)
    (hL : 0 < L) (hq : 0 < q) :
    (-q) * deriv (fun x ↦ f * tau - (f * tau - ne) * cosh (x / s) / (cosh (L / (2 * s)) + q / s * sinh (L / (2 * s)))) (L / 2) = f * tau - (f * tau - ne) * cosh (L / 2 / s) / (cosh (L / (2 * s)) + q / s * sinh (L / (2 * s))) - ne := by
  have hder : HasDerivAt (fun x ↦ f * tau - (f * tau - ne) * cosh (x / s) / (cosh (L / (2 * s)) + q / s * sinh (L / (2 * s)))) _ (L / 2) :=
    ((((hasDerivAt_id' _).div_const s).cosh.const_mul (f * tau - ne)).div_const (cosh (L / (2 * s)) + q / s * sinh (L / (2 * s)))).const_sub (f * tau)
  rw [hder.deriv]
  field_simp
  ring

/-- In units of s, the decay lengths of the density deviation ahead of and behind a moving step, 1/(A + p/2) and 1/(A − p/2), add up to 2A. -/
theorem sum_of_decay_lengths_at_moving_step (p A : ℝ) (hp : 0 < p) (hne : A - p / 2 ≠ 0) (eA : A = √(1 + p ^ 2 / 4)) :
    1 / (A + p / 2) + 1 / (A - p / 2) = 2 * A := by
  subst eA
  grind

end AdatomDensityAndDiffusionBetweenSurface
